import Mathlib

/-!
# Doublet splitting and quartet energy in an exchange model of H₃

Three fixed protons form a triangle, each carrying one electron. The model Hamiltonian is H = Q + K1·T₁ + K2·T₂ + K3·T₃, where Q is a scalar energy and Tₖ exchanges the spins on the two atoms other than k. The exchange coefficients K1, K2, K3 are assumed positive.

For spin projection 1/2, take as basis the three states with spin down on atom 1, 2 or 3. The quartet state (1, 1, 1)/√3 has energy Q + K1 + K2 + K3. In the doublet basis (1, 1, −2)/√6, (1, −1, 0)/√2, the Hamiltonian is Q + aa·σz + bb·σx, with Pauli matrices σz, σx. The theorems take the coefficients aa = K3 − (K1 + K2)/2 and bb = √3·(K1 − K2)/2 as hypotheses. The doublet energies are Q ± ρ, where ρ = √(aa² + bb²) is half the doublet gap.
-/

open Real

namespace DoubletSplittingAndQuartetEnergyIn

/-- The square of half the doublet gap, aa² + bb², equals half the sum of the squared pairwise differences of the three exchange coefficients. -/
theorem doublet_half_gap_sq_eq_half_sum_sq_exchange_differences (K1 K2 K3 aa bb : ℝ) (hK1 : 0 < K1) (hK2 : 0 < K2) (hK3 : 0 < K3)
    (eaa : aa = K3 - (K1 + K2) / 2) (ebb : bb = √3 * (K1 - K2) / 2) :
    aa ^ 2 + bb ^ 2 = ((K1 - K2) ^ 2 + (K2 - K3) ^ 2 + (K3 - K1) ^ 2) / 2 := by
  subst ebb eaa
  field_simp
  rw [Real.sq_sqrt (by positivity)]
  ring

/-- The square of the quartet energy measured from Q, (K1 + K2 + K3)², minus the square of half the doublet gap, aa² + bb², equals 3(K1·K2 + K2·K3 + K3·K1). -/
theorem quartet_shift_sq_sub_doublet_half_gap_sq (K1 K2 K3 aa bb : ℝ) (hK1 : 0 < K1) (hK2 : 0 < K2) (hK3 : 0 < K3)
    (eaa : aa = K3 - (K1 + K2) / 2) (ebb : bb = √3 * (K1 - K2) / 2) :
    (K1 + K2 + K3) ^ 2 - aa ^ 2 - bb ^ 2 = 3 * (K1 * K2 + K2 * K3 + K3 * K1) := by
  subst ebb eaa
  field_simp
  rw [Real.sq_sqrt (by positivity)]
  ring

end DoubletSplittingAndQuartetEnergyIn
